import Mathlib

/-!
# Electrons in a Gaussian density of states: Boltzmann exponent and Fermi–Dirac symmetry

Electrons in a disordered layer occupy one-electron states whose density is a Gaussian in energy with standard deviation s. The states are filled independently in thermal equilibrium at temperature T, so their occupation follows the Fermi–Dirac function. In the dilute limit this function is replaced by a Boltzmann factor, which depends on energy as exp(−x).

The symbol x is the energy measured from the centre of the Gaussian, divided by kT, where k is the Boltzmann constant. The symbol b is the width of the Gaussian in the same unit, b = s/(kT). In the second theorem the Fermi level lies at the centre of the Gaussian, so the occupation at x is 1/(1 + exp(x)).
-/

open Real

namespace ElectronsInAGaussianDensityOf

/-- The exponent of the Gaussian density of states times the Boltzmann factor equals the exponent of a Gaussian of the same width b centred at −b², plus the constant b²/2. -/
theorem gaussian_boltzmann_exponent_complete_square (x b : ℝ) (hb : 0 < b) :
    (-x ^ 2) / (2 * b ^ 2) - x = (-(x + b ^ 2) ^ 2) / (2 * b ^ 2) + b ^ 2 / 2 := by
  field_simp
  ring

/-- With the Fermi level at the centre of the Gaussian, the Fermi–Dirac occupations at the energies x and −x add up to 1. -/
theorem occupations_at_opposite_energies_sum_to_one (x : ℝ) :
    1 / (1 + exp (-x)) + 1 / (1 + exp x) = 1 := by
  simp only [Real.exp_add, Real.exp_sub, Real.exp_neg]
  field_simp
  ring

end ElectronsInAGaussianDensityOf
